import Mathlib

/-!
# Channel current of a transistor with symmetric source and drain

A uniform n-channel transistor has its source at voltage −x and its drain at +x, so the drain–source voltage is V = 2x. Its mobility falls with the field along the channel, and the current is I = G·V/(1 + |V|/vc). Here vc > 0 is the channel length times the field at which the mobility is half its low-field value. The conductance factor is taken as G = g + g2·x²/2, where g > 0 is its value at x = 0 and g2 > 0 its second derivative with respect to x. The absolute value gives I one formula for x > 0 and another for x < 0.

A second current model has the denominator √(1 + (V/vc)²) instead. The two models are compared at equal G, V and vc, with s = |V|/vc > 0.
-/

open Real

namespace ChannelCurrentOfATransistorWith

/-- The current formula for x > 0 has the derivative 2g with respect to x at x = 0. -/
theorem slope_at_zero_of_positive_side_current (g g2 vc : ℝ) (hg : 0 < g) (hg2 : 0 < g2) (hvc : 0 < vc) (hne : 1 + 2 * 0 / vc ≠ 0) :
    deriv (fun x ↦ 2 * x * (g + g2 * x ^ 2 / 2) / (1 + 2 * x / vc)) 0 = 2 * g := by
  have hder : HasDerivAt (fun x ↦ 2 * x * (g + g2 * x ^ 2 / 2) / (1 + 2 * x / vc)) _ 0 :=
    (((hasDerivAt_id' _).const_mul 2).fun_mul (((((hasDerivAt_id' _).fun_pow 2).const_mul g2).div_const 2).const_add g)).fun_div ((((hasDerivAt_id' _).const_mul 2).div_const vc).const_add 1) (by positivity)
  rw [hder.deriv]
  ring

/-- The current formula for x < 0 has the derivative 2g with respect to x at x = 0. -/
theorem slope_at_zero_of_negative_side_current (g g2 vc : ℝ) (hg : 0 < g) (hg2 : 0 < g2) (hvc : 0 < vc) (hne : 1 - 2 * 0 / vc ≠ 0) :
    deriv (fun x ↦ 2 * x * (g + g2 * x ^ 2 / 2) / (1 - 2 * x / vc)) 0 = 2 * g := by
  have hder : HasDerivAt (fun x ↦ 2 * x * (g + g2 * x ^ 2 / 2) / (1 - 2 * x / vc)) _ 0 :=
    (((hasDerivAt_id' _).const_mul 2).fun_mul (((((hasDerivAt_id' _).fun_pow 2).const_mul g2).div_const 2).const_add g)).fun_div ((((hasDerivAt_id' _).const_mul 2).div_const vc).const_sub 1) (by positivity)
  rw [hder.deriv]
  ring

/-- The current with the square-root denominator, divided by the current with the absolute-value denominator and squared, is 1 + 2s/(1 + s²). -/
theorem sq_ratio_of_square_root_to_absolute_value_current (s : ℝ) (hs : 0 < s) :
    ((1 + s) / √(1 + s ^ 2)) ^ 2 = 1 + 2 * s / (1 + s ^ 2) := by
  field_simp
  rw [Real.sq_sqrt (by positivity)]
  ring

end ChannelCurrentOfATransistorWith
